import Mathlib

/-!
# Dislocation density in a growing GaN crystal

A GaN crystal grows on a seed crossed by threading dislocations with Burgers vectors +b or −b, all lines directed upwards. Two lines of opposite kind join and end when their crossing points on the growth surface come within a capture radius. Positions and directions of lean are uncorrelated, the directions are spread uniformly around the growth normal, and no line starts inside the crystal or leaves through its side.

n0 is the total dislocation density on the seed, x the thickness grown on it, and x2 the thickness grown in a second run. k is the capture radius times the mean relative sideways shift of two lines per unit thickness; it is a length. prof is the density at x for equal numbers of both kinds. d is the density of the more frequent kind minus that of the other, pd the total density at x with this surplus, and qq the ratio (pd − d)/(pd + d).
-/

open Real

namespace DislocationDensityInAGrowingGan

/-- For equal numbers of the two kinds, the density profile n0/(1 + k·n0·x) has a derivative with respect to thickness equal to −k times the square of the density. -/
theorem balanced_density_satisfies_quadratic_rate_law (x k n0 prof : ℝ) (hx : 0 < x) (hk : 0 < k) (hn0 : 0 < n0)
    (eprof : prof = n0 / (1 + k * n0 * x)) :
    deriv (fun x ↦ n0 / (1 + k * n0 * x)) x = (-k) * prof ^ 2 := by
  subst eprof
  have hder : HasDerivAt (fun x ↦ n0 / (1 + k * n0 * x)) _ x :=
    (hasDerivAt_const _ n0).fun_div (((hasDerivAt_id' _).const_mul (k * n0)).const_add 1) (by positivity)
  rw [hder.deriv]
  field_simp
  ring

/-- At zero thickness, the density profile for equal numbers of the two kinds gives the seed density n0. -/
theorem balanced_density_at_zero_thickness (k n0 : ℝ) (hk : 0 < k) (hn0 : 0 < n0) (hne : 1 + k * n0 * 0 ≠ 0) :
    n0 / (1 + k * n0 * 0) = n0 := by
  ring

/-- For equal numbers of the two kinds, growing a thickness x and then a thickness x2 on a seed with the density reached gives the same final density as one run of thickness x + x2. -/
theorem restarted_growth_equals_uninterrupted_growth (x x2 k n0 prof : ℝ) (hx : 0 < x) (hx2 : 0 < x2) (hk : 0 < k) (hn0 : 0 < n0)
    (eprof : prof = n0 / (1 + k * n0 * x)) :
    prof / (1 + k * prof * x2) = n0 / (1 + k * n0 * (x + x2)) := by
  subst eprof
  field_simp
  ring

/-- For equal numbers of the two kinds, the derivative of the logarithm of the density at fixed thickness x with respect to the logarithm of the seed density equals 1/(1 + k·n0·x). -/
theorem relative_sensitivity_to_seed_density (x k n0 prof : ℝ) (hx : 0 < x) (hk : 0 < k) (hn0 : 0 < n0)
    (eprof : prof = n0 / (1 + k * n0 * x)) :
    n0 * deriv (fun n0 ↦ n0 / (1 + k * n0 * x)) n0 / prof = 1 / (1 + k * n0 * x) := by
  subst eprof
  have hder : HasDerivAt (fun n0 ↦ n0 / (1 + k * n0 * x)) _ n0 :=
    (hasDerivAt_id' _).fun_div ((((hasDerivAt_id' _).const_mul k).mul_const x).const_add 1) (by positivity)
  rw [hder.deriv]
  field_simp
  ring

/-- Four times the product of the densities of the two kinds on the seed, (n0 + d)/2 and (n0 − d)/2, equals the square of the total density minus the square of the surplus. -/
theorem four_times_product_of_densities_of_two_kinds (n0 d : ℝ) (hn0 : 0 < n0) (hd : 0 < d) :
    4 * ((n0 + d) / 2) * ((n0 - d) / 2) = n0 ^ 2 - d ^ 2 := by
  ring

/-- With a surplus d of one kind, the derivative of the density profile with respect to thickness equals −k times the difference between the square of the density pd and the square of the surplus. -/
theorem density_with_surplus_satisfies_rate_law (x k n0 d qq pd : ℝ) (hx : 0 < x) (hk : 0 < k) (hn0 : 0 < n0) (hd : 0 < d)
    (hne : 1 - qq ≠ 0) (hne1 : 1 - (n0 - d) / (n0 + d) * exp ((-2) * k * d * x) ≠ 0)
    (eqq : qq = (n0 - d) / (n0 + d) * exp ((-2) * k * d * x))
    (epd : pd = d * (1 + qq) / (1 - qq)) :
    deriv (fun x ↦ d * (1 + (n0 - d) / (n0 + d) * exp ((-2) * k * d * x)) / (1 - (n0 - d) / (n0 + d) * exp ((-2) * k * d * x))) x = (-k) * (pd ^ 2 - d ^ 2) := by
  subst epd eqq
  have hder : HasDerivAt (fun x ↦ d * (1 + (n0 - d) / (n0 + d) * exp ((-2) * k * d * x)) / (1 - (n0 - d) / (n0 + d) * exp ((-2) * k * d * x))) _ x :=
    (((((hasDerivAt_id' _).const_mul ((-2) * k * d)).exp.const_mul ((n0 - d) / (n0 + d))).const_add 1).const_mul d).fun_div ((((hasDerivAt_id' _).const_mul ((-2) * k * d)).exp.const_mul ((n0 - d) / (n0 + d))).const_sub 1) hne1
  rw [hder.deriv]
  grind

end DislocationDensityInAGrowingGan
